import Mathlib

/-!
# Zero-skew feed point on a wire between two clock subtrees

A uniform wire of length L joins the roots of two clock subtrees, A and B. The wire has resistance r and capacitance w per unit length. The subtrees have total capacitances CA and CB, and tA and tB are the Elmore delays from their roots to their sinks, equal for all sinks within a subtree. The driver's feed attaches at the fraction x of the wire, counted from subtree A. DA and DB are the Elmore delays from this feed point to the sinks of A and B. Each is the subtree's internal delay plus the resistance of its piece of wire times the sum of the subtree's capacitance and half that of the piece. The merging point is the feed position at the fraction xs = (tB − tA + r·L·(CB + w·L/2)) / (r·L·(w·L + CA + CB)), also counted from A.
-/

open Real

namespace ZeroSkewFeedPointOnA

/-- With the feed at the fraction xs of the wire, the Elmore delays from the feed point to the sinks of both subtrees are equal. -/
theorem elmore_delays_equal_at_merging_point (r w L CA CB tA tB xs : ℝ) (hr : 0 < r) (hw : 0 < w) (hL : 0 < L) (hCA : 0 < CA)
    (hCB : 0 < CB) (htA : 0 < tA) (htB : 0 < tB)
    (exs : xs = (tB - tA + r * L * (CB + w * L / 2)) / (r * L * (w * L + CA + CB))) :
    tA + r * xs * L * (CA + w * xs * L / 2) = tB + r * (1 - xs) * L * (CB + w * (1 - xs) * L / 2) := by
  subst exs
  field_simp
  ring

/-- The difference DA − DB of the Elmore delays is the feed's displacement from the merging point, (x − xs)·L, times r and the total capacitance of the wire and both subtrees. -/
theorem skew_proportional_to_feed_displacement (x r w L CA CB tA tB DA DB xs : ℝ) (hx : 0 < x) (hr : 0 < r) (hw : 0 < w) (hL : 0 < L)
    (hCA : 0 < CA) (hCB : 0 < CB) (htA : 0 < tA) (htB : 0 < tB)
    (eDA : DA = tA + r * x * L * (CA + w * x * L / 2))
    (eDB : DB = tB + r * (1 - x) * L * (CB + w * (1 - x) * L / 2))
    (exs : xs = (tB - tA + r * L * (CB + w * L / 2)) / (r * L * (w * L + CA + CB))) :
    DA - DB = r * L * (w * L + CA + CB) * (x - xs) := by
  subst exs eDB eDA
  field_simp
  ring

/-- The distance of the merging point from the root of subtree A is the position of the centre of capacitance of the wire and both subtrees, plus a shift proportional to the delay difference tB − tA. -/
theorem merging_point_eq_capacitance_center_add_delay_shift (r w L CA CB tA tB xs : ℝ) (hr : 0 < r) (hw : 0 < w) (hL : 0 < L) (hCA : 0 < CA)
    (hCB : 0 < CB) (htA : 0 < tA) (htB : 0 < tB)
    (exs : xs = (tB - tA + r * L * (CB + w * L / 2)) / (r * L * (w * L + CA + CB))) :
    xs * L = (CB * L + w * L * L / 2) / (CA + CB + w * L) + (tB - tA) / (r * (CA + CB + w * L)) := by
  subst exs
  field_simp
  ring

/-- Counted from subtree B, the fraction of the wire at which the merging point lies is given by the same formula with the two subtrees exchanged. -/
theorem merging_point_from_other_end (r w L CA CB tA tB xs : ℝ) (hr : 0 < r) (hw : 0 < w) (hL : 0 < L) (hCA : 0 < CA)
    (hCB : 0 < CB) (htA : 0 < tA) (htB : 0 < tB)
    (exs : xs = (tB - tA + r * L * (CB + w * L / 2)) / (r * L * (w * L + CA + CB))) :
    1 - xs = (tA - tB + r * L * (CA + w * L / 2)) / (r * L * (w * L + CA + CB)) := by
  subst exs
  field_simp
  ring

end ZeroSkewFeedPointOnA
